import Mathlib

/-!
# Residual titanium chloride in TiN deposition

Titanium nitride forms by TiCl₄ + 2 H₂ + ½ N₂ = TiN(s) + 4 HCl, at equilibrium in ideal gases at fixed volume and temperature. The H₂ and N₂ pressures are held constant during the reaction, TiN is a pure solid of activity 1 and negligible volume, and the charge contains no HCl. Titanium occurs only as TiCl₄ or TiN, chlorine only as TiCl₄ or HCl.

p is the TiCl₄ pressure before any reaction, u the H₂ pressure and w the N₂ pressure, each divided by 100 kPa; q is the equilibrium constant. law = 4⁴p³/(q u² √w) approximates the fraction of titanium left in the gas near complete deposition. x is the N₂ share of the sum of the H₂ and N₂ pressures; at a fixed sum, law is proportional to 1/((1 − x)² √x).
-/

open Real

namespace ResidualTitaniumChlorideInTinDeposition

/-- The approximate residual titanium fraction has order −2 in the hydrogen pressure: its logarithmic derivative with respect to the logarithm of that pressure is −2. -/
theorem hydrogen_order_of_residual_fraction (p u w q law : ℝ) (hp : 0 < p) (hu : 0 < u) (hw : 0 < w) (hq : 0 < q)
    (elaw : law = 4 ^ 4 * p ^ 3 / (q * u ^ 2 * √w)) :
    u * deriv (fun u ↦ 4 ^ 4 * p ^ 3 / (q * u ^ 2 * √w)) u / law = -2 := by
  subst elaw
  have hder : HasDerivAt (fun u ↦ 4 ^ 4 * p ^ 3 / (q * u ^ 2 * √w)) _ u :=
    (hasDerivAt_const _ (4 ^ 4 * p ^ 3)).fun_div ((((hasDerivAt_id' _).fun_pow 2).const_mul q).mul_const (√w)) (by positivity)
  rw [hder.deriv]
  field_simp
  ring

/-- The approximate residual titanium fraction has order −1/2 in the nitrogen pressure: its logarithmic derivative with respect to the logarithm of that pressure is −1/2. -/
theorem nitrogen_order_of_residual_fraction (p u w q law : ℝ) (hp : 0 < p) (hu : 0 < u) (hw : 0 < w) (hq : 0 < q)
    (elaw : law = 4 ^ 4 * p ^ 3 / (q * u ^ 2 * √w)) :
    w * deriv (fun w ↦ 4 ^ 4 * p ^ 3 / (q * u ^ 2 * √w)) w / law = (-1) / 2 := by
  subst elaw
  have hder : HasDerivAt (fun w ↦ 4 ^ 4 * p ^ 3 / (q * u ^ 2 * √w)) _ w :=
    (hasDerivAt_const _ (4 ^ 4 * p ^ 3)).fun_div (((hasDerivAt_id' _).sqrt (by positivity)).const_mul (q * u ^ 2)) (by positivity)
  rw [hder.deriv]
  field_simp
  rw [Real.sq_sqrt (by positivity)]
  ring

/-- The logarithm of the mixture factor 1/((1 − x)² √x) has the derivative 2/(1 − x) − 1/(2x) with respect to the nitrogen share x. -/
theorem log_deriv_of_mixture_factor (x : ℝ) (hx : 0 < x) (hne : (1 - x) ^ 2 ≠ 0) (hne1 : 1 - x ≠ 0) :
    deriv (fun x ↦ log (1 / (1 - x) ^ 2 * (1 / √x))) x = 2 / (1 - x) - 1 / (2 * x) := by
  have hder : HasDerivAt (fun x ↦ log (1 / (1 - x) ^ 2 * (1 / √x))) _ x :=
    (((hasDerivAt_const _ 1).fun_div (((hasDerivAt_id' _).const_sub 1).fun_pow 2) hne).fun_mul ((hasDerivAt_const _ 1).fun_div ((hasDerivAt_id' _).sqrt (by positivity)) (by positivity))).log (by positivity)
  rw [hder.deriv]
  field_simp
  rw [Real.sq_sqrt (by positivity)]
  ring

/-- If the initial TiCl₄ pressure is doubled and the hydrogen pressure is raised by a factor of 2√2, the approximate residual titanium fraction stays the same. -/
theorem hydrogen_compensates_doubled_charge (p u w q law : ℝ) (hp : 0 < p) (hu : 0 < u) (hw : 0 < w) (hq : 0 < q)
    (elaw : law = 4 ^ 4 * p ^ 3 / (q * u ^ 2 * √w)) :
    4 ^ 4 * (2 * p) ^ 3 / (q * (2 * √2 * u) ^ 2 * √w) = law := by
  subst elaw
  grind

/-- If the initial TiCl₄ pressure is doubled and the nitrogen pressure is raised by a factor of 64, the approximate residual titanium fraction stays the same. -/
theorem nitrogen_compensates_doubled_charge (p u w q law : ℝ) (hp : 0 < p) (hu : 0 < u) (hw : 0 < w) (hq : 0 < q)
    (elaw : law = 4 ^ 4 * p ^ 3 / (q * u ^ 2 * √w)) :
    4 ^ 4 * (2 * p) ^ 3 / (q * u ^ 2 * √(64 * w)) = law := by
  subst elaw
  simp
  ring

end ResidualTitaniumChlorideInTinDeposition
